import Mathlib

/-!
# Response of a cooled diamond plate to a heat flux harmonic

A diamond plate of thickness tt and constant, isotropic thermal conductivity kk is in a steady state. A heat flux qq·cos(s·x) enters its top face, where x is the lateral coordinate, s the wavenumber and qq the flux amplitude. The base gives off heat to a coolant of uniform temperature, with the uniform heat transfer coefficient hh. The depth z runs from the top face, z = 0, to the base, z = tt.

The temperature rise above the coolant is amp·f(z)·cos(s·x), with the depth profile f(z) = cosh(s·(tt − z)) + hh/(kk·s)·sinh(s·(tt − z)). Here amp is the amplitude of the temperature rise at the base, and Gs is the amplitude of the temperature rise at the top face divided by qq.
-/

open Real

namespace ResponseOfACooledDiamondPlate

/-- At the base, the heat flux conducted out of the plate according to the depth profile equals the heat transfer coefficient times the value of the profile there. -/
theorem depth_profile_satisfies_cooling_condition_at_base (s tt kk hh : ℝ) (hs : 0 < s) (htt : 0 < tt) (hkk : 0 < kk) (hhh : 0 < hh) :
    (-kk) * deriv (fun z ↦ cosh (s * (tt - z)) + hh / (kk * s) * sinh (s * (tt - z))) tt = hh * (cosh (s * (tt - tt)) + hh / (kk * s) * sinh (s * (tt - tt))) := by
  have hder : HasDerivAt (fun z ↦ cosh (s * (tt - z)) + hh / (kk * s) * sinh (s * (tt - z))) _ tt :=
    (((hasDerivAt_id' _).const_sub tt).const_mul s).cosh.fun_add ((((hasDerivAt_id' _).const_sub tt).const_mul s).sinh.const_mul (hh / (kk * s)))
  rw [hder.deriv]
  simp only [Real.sinh_eq, Real.cosh_eq, Real.tanh_eq_sinh_div_cosh]
  field_simp
  ring

/-- With amp = qq/(kk·s·sinh(s·tt) + hh·cosh(s·tt)), the amplitude of the flux conducted into the plate at the top face equals the applied amplitude qq. -/
theorem conducted_flux_at_top_face_eq_applied_flux (s tt kk hh qq amp : ℝ) (hs : 0 < s) (htt : 0 < tt) (hkk : 0 < kk) (hhh : 0 < hh)
    (hqq : 0 < qq) (eamp : amp = qq / (kk * s * sinh (s * tt) + hh * cosh (s * tt))) :
    (-kk) * amp * deriv (fun z ↦ cosh (s * (tt - z)) + hh / (kk * s) * sinh (s * (tt - z))) 0 = qq := by
  subst eamp
  have hder : HasDerivAt (fun z ↦ cosh (s * (tt - z)) + hh / (kk * s) * sinh (s * (tt - z))) _ 0 :=
    (((hasDerivAt_id' _).const_sub tt).const_mul s).cosh.fun_add ((((hasDerivAt_id' _).const_sub tt).const_mul s).sinh.const_mul (hh / (kk * s)))
  rw [hder.deriv]
  field_simp
  ring

/-- With the same amp, the amplitude of the temperature rise at the top face is qq times the response Gs = (kk·s + hh·tanh(s·tt))/(kk·s·(hh + kk·s·tanh(s·tt))). -/
theorem surface_temperature_amplitude_eq_flux_times_response (s tt kk hh qq Gs amp : ℝ) (hs : 0 < s) (htt : 0 < tt) (hkk : 0 < kk) (hhh : 0 < hh)
    (hqq : 0 < qq)
    (eGs : Gs = (kk * s + hh * tanh (s * tt)) / (kk * s * (hh + kk * s * tanh (s * tt))))
    (eamp : amp = qq / (kk * s * sinh (s * tt) + hh * cosh (s * tt))) :
    amp * (cosh (s * (tt - 0)) + hh / (kk * s) * sinh (s * (tt - 0))) = qq * Gs := by
  subst eamp eGs
  simp only [Real.sinh_eq, Real.cosh_eq, Real.tanh_eq_sinh_div_cosh]
  field_simp
  ring

/-- The response Gs equals tt/kk times a function of only two dimensionless quantities, s·tt and hh·tt/kk. -/
theorem surface_response_in_dimensionless_variables (s tt kk hh Gs : ℝ) (hs : 0 < s) (htt : 0 < tt) (hkk : 0 < kk) (hhh : 0 < hh)
    (eGs : Gs = (kk * s + hh * tanh (s * tt)) / (kk * s * (hh + kk * s * tanh (s * tt)))) :
    Gs = tt / kk * (s * tt + hh * tt / kk * tanh (s * tt)) / (s * tt * (hh * tt / kk + s * tt * tanh (s * tt))) := by
  subst eGs
  field_simp

end ResponseOfACooledDiamondPlate
